import Mathlib

/-!
# Time saved by a current ramp in through-mask plating

A pillar is electroplated to height H in a resist cavity of depth L with constant external diffusion length d. Assume a flat front, quasi-steady one-dimensional diffusion with constant coefficient, and unit current efficiency. A safe current is at most a fixed fraction of the limiting current, which rises during growth.

The filling fraction is xs = H/(L+d). Time is scaled so that the largest safe constant current j₀ takes xs. The fastest safe ramp then takes xs−xs²/2, saving the fraction xs/2; its final-to-initial current ratio is G = 1/(1−xs).

The variable rr is a current ceiling divided by j₀. For 1 ≤ rr ≤ G, the capped ramp saves the fraction xs/2−(xs−(1−1/rr))²/(2·xs).

The variables p1, p2, p3 are the heights, divided by L+d, of three successive stages, each plated at the largest constant current safe at its start.
-/

open Real

namespace TimeSavedByACurrentRamp

/-- For a positive filling fraction xs ≠ 1 and the current ratio G = 1/(1 − xs), the expression (1 − 1/G)/2 equals the ramp's fractional saving xs/2. -/
theorem ramp_saving_in_terms_of_current_ratio (xs : ℝ) (hxs : 0 < xs) (hne : 1 / (1 - xs) ≠ 0) (hne1 : 1 - xs ≠ 0) :
    (1 - 1 / (1 / (1 - xs))) / 2 = xs / 2 := by
  field_simp
  ring

/-- For any positive filling fraction xs, the expression for the capped ramp's fractional saving has derivative 1 with respect to the ceiling ratio rr at rr = 1. -/
theorem capped_saving_has_unit_slope_at_ceiling_one (xs : ℝ) (hxs : 0 < xs) :
    deriv (fun rr ↦ xs / 2 - (xs - (1 - 1 / rr)) ^ 2 / (2 * xs)) 1 = 1 := by
  have hder : HasDerivAt (fun rr ↦ xs / 2 - (xs - (1 - 1 / rr)) ^ 2 / (2 * xs)) _ 1 :=
    ((((((hasDerivAt_const _ 1).fun_div (hasDerivAt_id' _) (by positivity)).const_sub 1).const_sub xs).fun_pow 2).div_const (2 * xs)).const_sub (xs / 2)
  rw [hder.deriv]
  field_simp
  ring

/-- The scaled plating time of a three-stage staircase, p1 + p2(1 − p1) + p3(1 − p1 − p2), equals the scaled ramp time for the filling fraction p1 + p2 + p3 plus half the sum of the squared scaled stage heights. -/
theorem three_stage_time_eq_ramp_time_add_half_sum_of_squares (p1 p2 p3 : ℝ) (hp1 : 0 < p1) (hp2 : 0 < p2) (hp3 : 0 < p3) :
    p1 + p2 * (1 - p1) + p3 * (1 - p1 - p2) = p1 + p2 + p3 - (p1 + p2 + p3) ^ 2 / 2 + (p1 ^ 2 + p2 ^ 2 + p3 ^ 2) / 2 := by
  ring

end TimeSavedByACurrentRamp
